import Mathlib

/-!
# Dissociation, ionisation and Coulomb screening in an alkali vapour

An alkali vapour is an ideal classical mixture, with dissociation A₂ ⇌ 2A and ionisation A ⇌ A⁺ + e⁻ treated separately. With n the density of nuclei, P the pressure and K_D the dissociation constant, Z = P/(nkT), t = n/K_D and p = P/(K_D kT). For rigid-rotor, harmonic dimers of binding energy D, 1/K_D ∝ √T exp(D/kT). In the van 't Hoff theorem th is kT and q is D; in the heat-capacity theorem q is p. The variable al is the degree of dissociation α or, for ionisation, the degree of ionisation x. A reaction of enthalpy εkT contributes kε²/M per nucleus to the isobaric heat capacity; the coefficient M comes from differentiating mass action. Debye–Hückel screening adds the free energy per volume −kTκ³/(12π), where κ = √(8π·lB·nn), lB = e²/(4πε₀kT), and nn is the ion density, equal to the electron density.
-/

open Real

namespace DissociationIonisationAndCoulombScreeningIn

/-- At fixed pressure, the temperature dependence √(kT) exp(D/kT)/(kT) of the reduced pressure p has logarithmic derivative −(D/kT + 1/2) with respect to ln T. -/
theorem vant_hoff_exponent_of_reduced_pressure (q th : ℝ) (hq : 0 < q) (hth : 0 < th) :
    th * deriv (fun th ↦ log (√th * exp (q / th) / th)) th = -(q / th + 1 / 2) := by
  have hder : HasDerivAt (fun th ↦ log (√th * exp (q / th) / th)) _ th :=
    ((((hasDerivAt_id' _).sqrt (by positivity)).fun_mul ((hasDerivAt_const _ q).fun_div (hasDerivAt_id' _) (by positivity)).exp).fun_div (hasDerivAt_id' _) (by positivity)).log (by positivity)
  rw [hder.deriv]
  field_simp
  rw [Real.sq_sqrt (by positivity)]
  ring

/-- For t > 0, the degree of dissociation α = 2/(1 + √(1 + 8t)) satisfies the balance of nuclei 2tα² + α = 1. -/
theorem degree_of_dissociation_solves_mass_balance (t : ℝ) (ht : 0 < t) :
    2 * t * (2 / (1 + √(1 + 8 * t))) ^ 2 + 2 / (1 + √(1 + 8 * t)) = 1 := by
  grind

/-- For dissociation alone, the product p = Zt of Z = (1 + α)/2 and t = (1 − α)/(2α²) equals (1 − α²)/(4α²). -/
theorem reduced_pressure_in_terms_of_degree_of_dissociation (al : ℝ) (hal : 0 < al) :
    (1 + al) / 2 * (1 - al) / (2 * al ^ 2) = (1 - al ^ 2) / (4 * al ^ 2) := by
  ring

/-- For dissociation alone, with α positive and different from 1, the coefficient M = 4/α + 2/(1 − α) − 2/(1 + α) equals 4/[α(1 − α²)]. -/
theorem dissociation_coefficient_closed_form (al : ℝ) (hal : 0 < al) (hne : 1 - al ≠ 0) (hne1 : al * (1 - al ^ 2) ≠ 0) :
    4 / al + 2 / (1 - al) - 2 / (1 + al) = 4 / (al * (1 - al ^ 2)) := by
  grind

/-- With α = 1/√(1 + 4p), the factor α(1 − α²)/4 in the reactive heat capacity of dissociation equals p/(1 + 4p)^(3/2). -/
theorem dissociation_heat_capacity_factor_in_terms_of_pressure (q : ℝ) (hq : 0 < q) :
    1 / √(1 + 4 * q) * (1 - 1 / (1 + 4 * q)) / 4 = q / (√(1 + 4 * q)) ^ 3 := by
  field_simp
  rw [Real.sq_sqrt (by positivity)]
  ring

/-- For ionisation alone, with x positive and different from 1, the coefficient M = 2/x + 1/(1 − x) − 1/(1 + x) equals 2/[x(1 − x²)]. -/
theorem ionisation_coefficient_closed_form (al : ℝ) (hal : 0 < al) (hne : 1 - al ≠ 0) (hne1 : al * (1 - al ^ 2) ≠ 0) :
    2 / al + 1 / (1 - al) - 1 / (1 + al) = 2 / (al * (1 - al ^ 2)) := by
  grind

/-- The derivative of the Debye–Hückel free energy density −κ³/(12π) with respect to the ion density is −lB·κ. This is the excess chemical potential of an ion and an electron together, in units of kT. -/
theorem debye_huckel_excess_chemical_potential (lB nn : ℝ) (hlB : 0 < lB) (hnn : 0 < nn) :
    deriv (fun nn ↦ (-(√(8 * π * lB * nn)) ^ 3) / (12 * π)) nn = (-lB) * √(8 * π * lB * nn) := by
  have hder : HasDerivAt (fun nn ↦ (-(√(8 * π * lB * nn)) ^ 3) / (12 * π)) _ nn :=
    ((((hasDerivAt_id' _).const_mul (8 * π * lB)).sqrt (by positivity)).fun_pow 3).fun_neg.div_const (12 * π)
  rw [hder.deriv]
  field_simp
  ring

/-- The Debye–Hückel excess pressure divided by kT, formed as the ion density times the derivative of the free energy density −κ³/(12π) with respect to it, minus that free energy density, equals −nn·lB·κ/3. -/
theorem debye_huckel_excess_pressure (lB nn : ℝ) (hlB : 0 < lB) (hnn : 0 < nn) :
    nn * deriv (fun nn ↦ (-(√(8 * π * lB * nn)) ^ 3) / (12 * π)) nn + (√(8 * π * lB * nn)) ^ 3 / (12 * π) = (-nn) * lB * √(8 * π * lB * nn) / 3 := by
  have hder : HasDerivAt (fun nn ↦ (-(√(8 * π * lB * nn)) ^ 3) / (12 * π)) _ nn :=
    ((((hasDerivAt_id' _).const_mul (8 * π * lB)).sqrt (by positivity)).fun_pow 3).fun_neg.div_const (12 * π)
  rw [hder.deriv]
  grind

end DissociationIonisationAndCoulombScreeningIn
